import Mathlib

/-!
# Quench of nuclear spin diffusion in a uniform field gradient

Identical nuclear spins lie in a strong field B = Bs + Gs·x at position x. At high spin temperature, flip-flops carry the magnetisation current jx = −Ds·(∂M/∂x − Cs·bdx·∂B/∂x), where M is the magnetisation, Ds the spin diffusion coefficient, Cs the Curie constant and bdx the dipolar inverse temperature. Lattice relaxation and dipolar energy diffusion are neglected.

With lattice inverse temperature b0s, dipolar local field BLs and wavenumber ks, the profiles at time t are M = Cs·(b0s·B + Ut·cos(ks·x)) and bdx = b0s − Vt·sin(ks·x)/BLs. Initially the amplitude Ut equals Us and Vt is zero. The quench length is ls = BLs/Gs, and the quench rate is itau = Ds·(ks² + 1/ls²). The current law and the explicit solutions Ut and Vt of the Genack–Redfield equations are taken as premises. Parameters, x and t are taken positive.
-/

open Real

namespace QuenchOfNuclearSpinDiffusionIn

/-- For the given magnetisation and dipolar inverse temperature profiles, the magnetisation current is Cs·Ds·ks·Us·exp(−itau·t)·sin(ks·x). It is sinusoidal in position and decays at the quench rate itau. -/
theorem magnetisation_current_decays_exponentially (x t ks ls Ds Cs Gs Bs b0s Us itau BLs Vt bdx jx : ℝ) (hx : 0 < x) (ht : 0 < t)
    (hks : 0 < ks) (hls : 0 < ls) (hDs : 0 < Ds) (hCs : 0 < Cs) (hGs : 0 < Gs) (hBs : 0 < Bs)
    (hb0s : 0 < b0s) (hUs : 0 < Us) (eitau : itau = Ds * (ks ^ 2 + 1 / ls ^ 2))
    (eBLs : BLs = Gs * ls)
    (eVt : Vt = Us * ks * ls * (1 - exp ((-itau) * t)) / (1 + ks ^ 2 * ls ^ 2))
    (ebdx : bdx = b0s - Vt * sin (ks * x) / BLs)
    (ejx : jx = (-Ds) * (deriv (fun x ↦ Cs * (b0s * (Bs + Gs * x) + Us * (1 + ks ^ 2 * ls ^ 2 * exp ((-(Ds * (ks ^ 2 + 1 / ls ^ 2))) * t)) / (1 + ks ^ 2 * ls ^ 2) * cos (ks * x))) x - Cs * bdx * deriv (fun x ↦ Bs + Gs * x) x)) :
    jx = Cs * Ds * ks * Us * exp ((-itau) * t) * sin (ks * x) := by
  subst ejx ebdx eVt eBLs eitau
  have hder1 : HasDerivAt (fun x ↦ Cs * (b0s * (Bs + Gs * x) + Us * (1 + ks ^ 2 * ls ^ 2 * exp ((-(Ds * (ks ^ 2 + 1 / ls ^ 2))) * t)) / (1 + ks ^ 2 * ls ^ 2) * cos (ks * x))) _ x :=
    (((((hasDerivAt_id' _).const_mul Gs).const_add Bs).const_mul b0s).fun_add (((hasDerivAt_id' _).const_mul ks).cos.const_mul (Us * (1 + ks ^ 2 * ls ^ 2 * exp ((-(Ds * (ks ^ 2 + 1 / ls ^ 2))) * t)) / (1 + ks ^ 2 * ls ^ 2)))).const_mul Cs
  have hder2 : HasDerivAt (fun x ↦ Bs + Gs * x) _ x :=
    ((hasDerivAt_id' _).const_mul Gs).const_add Bs
  rw [hder1.deriv, hder2.deriv]
  field_simp
  ring

/-- For the given amplitudes Ut of the magnetisation modulation and Vt of the dipolar inverse temperature modulation, the combination Ut + ks·ls·Vt equals the initial amplitude Us at every time t > 0. -/
theorem weighted_sum_of_amplitudes_equals_initial_amplitude (t ks ls Ds Us itau Ut Vt : ℝ) (ht : 0 < t) (hks : 0 < ks) (hls : 0 < ls) (hDs : 0 < Ds)
    (hUs : 0 < Us) (eitau : itau = Ds * (ks ^ 2 + 1 / ls ^ 2))
    (eUt : Ut = Us * (1 + ks ^ 2 * ls ^ 2 * exp ((-itau) * t)) / (1 + ks ^ 2 * ls ^ 2))
    (eVt : Vt = Us * ks * ls * (1 - exp ((-itau) * t)) / (1 + ks ^ 2 * ls ^ 2)) :
    Ut + ks * ls * Vt = Us := by
  subst eVt eUt eitau
  field_simp
  ring

end QuenchOfNuclearSpinDiffusionIn
